import Mathlib

/-!
# Reset-gap statistics of a tunnelling memory cell

After each reset, a memory cell has a tunnelling gap g and resistance R = R₀ exp(g/λ). The gaps are independent Gaussian variables with mean ḡ, so ln R (R in MΩ) has mean ln R₀ + ḡ/λ. The reset setting changes only ḡ.

In the rescaling theorem, Y1 is ln R₀, gg is the mean gap ḡ, q is the decay length λ, and aa is a scale factor.

In the sensitivity theorem, Y1, Y2, Y3 are the sample means of ln R at three settings with equally spaced mean gaps gg − dd, gg, gg + dd. Thus gg is the middle mean gap and dd the spacing. An equal-weight least-squares line, extrapolated to zero gap, gives the estimate (Y1 + Y2 + Y3)/3 − gg(Y3 − Y1)/(2 dd) of ln R₀. Each derivative is taken with respect to one of Y1, Y2, Y3, with everything else fixed.
-/

open Real

namespace ResetGapStatisticsOfATunnelling

/-- For positive Y1, gg, aa and q, multiplying the decay length q by aa and adding (gg/q)(1 − 1/aa) to the log prefactor Y1 leaves the mean log resistance Y1 + gg/q at the mean gap gg unchanged. -/
theorem mean_log_resistance_invariant_under_rescaling (Y1 gg aa q : ℝ) (hY1 : 0 < Y1) (hgg : 0 < gg) (haa : 0 < aa) (hq : 0 < q) :
    Y1 + gg / q * (1 - 1 / aa) + gg / (aa * q) = Y1 + gg / q := by
  ring

/-- For positive Y1, Y2, Y3, gg and dd, the squares of the partial derivatives of the estimate of ln R₀ with respect to Y1, Y2 and Y3 sum to 1/3 + gg²/(2 dd²). -/
theorem sum_of_squared_sensitivities_of_log_prefactor (Y1 Y2 Y3 dd gg : ℝ) (hY1 : 0 < Y1) (hY2 : 0 < Y2) (hY3 : 0 < Y3) (hdd : 0 < dd)
    (hgg : 0 < gg) :
    (deriv (fun Y1 ↦ (Y1 + Y2 + Y3) / 3 - gg * (Y3 - Y1) / (2 * dd)) Y1) ^ 2 + (deriv (fun Y2 ↦ (Y1 + Y2 + Y3) / 3 - gg * (Y3 - Y1) / (2 * dd)) Y2) ^ 2 + (deriv (fun Y3 ↦ (Y1 + Y2 + Y3) / 3 - gg * (Y3 - Y1) / (2 * dd)) Y3) ^ 2 = 1 / 3 + gg ^ 2 / (2 * dd ^ 2) := by
  have hder1 : HasDerivAt (fun Y1 ↦ (Y1 + Y2 + Y3) / 3 - gg * (Y3 - Y1) / (2 * dd)) _ Y1 :=
    ((((hasDerivAt_id' _).add_const Y2).add_const Y3).div_const 3).fun_sub ((((hasDerivAt_id' _).const_sub Y3).const_mul gg).div_const (2 * dd))
  have hder2 : HasDerivAt (fun Y2 ↦ (Y1 + Y2 + Y3) / 3 - gg * (Y3 - Y1) / (2 * dd)) _ Y2 :=
    ((((hasDerivAt_id' _).const_add Y1).add_const Y3).div_const 3).sub_const (gg * (Y3 - Y1) / (2 * dd))
  have hder3 : HasDerivAt (fun Y3 ↦ (Y1 + Y2 + Y3) / 3 - gg * (Y3 - Y1) / (2 * dd)) _ Y3 :=
    (((hasDerivAt_id' _).const_add (Y1 + Y2)).div_const 3).fun_sub ((((hasDerivAt_id' _).sub_const Y1).const_mul gg).div_const (2 * dd))
  rw [hder1.deriv, hder2.deriv, hder3.deriv]
  ring

end ResetGapStatisticsOfATunnelling
